import Mathlib

/-!
# Critical inductance and inferred capacitance of an aluminium interconnect

A uniform aluminium line at rest, with frequency-independent total resistance r, capacitance c and inductance L, is driven by a voltage step through source resistance g and loaded by capacitance q. Its transfer function is 1/(1 + b1s·s + b₂·s² + …), with Laplace variable s and b₂ = (c/2 + q)·L + b20s, so b20s is the inductance-free part of b₂. The expressions for b1s and b20s are premises. The two-pole model rings above the critical inductance (b1s²/4 − b20s)/(c/2 + q).

The moment a0 = ∫₀^∞ (1 − v) dt, where v is the far-end voltage divided by its final value, equals b1s. Solving for the line capacitance gives Cs = (a0 − (r + g)·q)/Ss, with Ss = g + r/2. Further, Ks = Cs/2 + q. The quantities r, c, g, q and a0 are positive.
-/

open Real

namespace CriticalInductanceAndInferredCapacitanceOf

/-- The numerator b1s²/4 − b20s of the critical inductance equals r²c²/48 + g·r·c²/12 + r²·c·q/12 + g·r·c·q/4 + r²q²/4 + g·r·q²/2 + g²(c + q)²/4. -/
theorem critical_inductance_numerator_expansion (r c g q b1s b20s : ℝ) (hr : 0 < r) (hc : 0 < c) (hg : 0 < g) (hq : 0 < q)
    (eb1s : b1s = g * (c + q) + r * (c / 2 + q))
    (eb20s : b20s = r ^ 2 * c ^ 2 / 24 + g * r * c ^ 2 / 6 + r ^ 2 * c * q / 6 + g * r * c * q / 2) :
    b1s ^ 2 / 4 - b20s = r ^ 2 * c ^ 2 / 48 + g * r * c ^ 2 / 12 + r ^ 2 * c * q / 12 + g * r * c * q / 4 + r ^ 2 * q ^ 2 / 4 + g * r * q ^ 2 / 2 + g ^ 2 * (c + q) ^ 2 / 4 := by
  subst eb20s eb1s
  ring

/-- At fixed moment a0, source resistance g and load capacitance q, the derivative of the inferred line capacitance with respect to the line resistance r is −Ks/Ss. -/
theorem inferred_capacitance_deriv_wrt_line_resistance (r g q a0 Ss Cs Ks : ℝ) (hr : 0 < r) (hg : 0 < g) (hq : 0 < q) (ha0 : 0 < a0)
    (eSs : Ss = g + r / 2) (eCs : Cs = (a0 - (r + g) * q) / Ss) (eKs : Ks = Cs / 2 + q) :
    deriv (fun r ↦ (a0 - (r + g) * q) / (g + r / 2)) r = (-Ks) / Ss := by
  subst eKs eCs eSs
  have hder : HasDerivAt (fun r ↦ (a0 - (r + g) * q) / (g + r / 2)) _ r :=
    ((((hasDerivAt_id' _).add_const g).mul_const q).const_sub a0).fun_div (((hasDerivAt_id' _).div_const 2).const_add g) (by positivity)
  rw [hder.deriv]
  field_simp
  ring

end CriticalInductanceAndInferredCapacitanceOf
